import Mathlib

/-!
# Pair correlations in the difference PDF of a binary alloy

A binary A–B alloy scatters kinematically. y is the fraction of B, 1−y that of A; f1, f2 are the real amplitudes of A, B; fm is their concentration-weighted mean, and fd = f2−f1. For two sites separated by the lattice vector R, al is the Warren–Cowley parameter, and sAA, sAB, sBB are the pair probabilities (sAB for each of AB and BA). k is the phase q·R at scattering vector q. The size effect shifts AA, AB, BB separations along R by −2y, 1−2y, 2(1−y) times a length d. Displacements are Gaussian with variance σ² per axis, and w² = 2σ². r is the isotropic correlation coefficient of the two sites' displacements, and x is the distance from R in units of w. The difference pair distribution function (PDF), real minus average structure, is in units of fm²(2πw²)^(−3/2).
-/

open Real

namespace PairCorrelationsInTheDifferencePdf

/-- The size-effect shifts of the AA, AB, BA and BB pairs, weighted by the pair probabilities, average to zero for any Warren–Cowley parameter. -/
theorem size_effect_shifts_average_to_zero (y al sAA sAB sBB : ℝ) (hy : 0 < y) (esAA : sAA = (1 - y) ^ 2 + y * (1 - y) * al)
    (esAB : sAB = y * (1 - y) * (1 - al)) (esBB : sBB = y ^ 2 + y * (1 - y) * al) :
    sAA * ((-2) * y) + 2 * sAB * (1 - 2 * y) + sBB * 2 * (1 - y) = 0 := by
  subst esBB esAB esAA
  ring

/-- The mean square of the size-effect shift over the pair types, in units of d², is 2y(1−y)(1+al). -/
theorem mean_square_size_effect_shift (y al sAA sAB sBB : ℝ) (hy : 0 < y) (esAA : sAA = (1 - y) ^ 2 + y * (1 - y) * al)
    (esAB : sAB = y * (1 - y) * (1 - al)) (esBB : sBB = y ^ 2 + y * (1 - y) * al) :
    sAA * (2 * y) ^ 2 + 2 * sAB * (1 - 2 * y) ^ 2 + sBB * (2 * (1 - y)) ^ 2 = 2 * y * (1 - y) * (1 + al) := by
  subst esBB esAB esAA
  ring

/-- The mean product of the two scattering amplitudes of a pair is fm² plus the chemical order term y(1−y)·fd²·al. -/
theorem mean_pair_amplitude_product (y al f1 f2 fd fm sAA sAB sBB : ℝ) (hy : 0 < y) (hf1 : 0 < f1) (hf2 : 0 < f2)
    (efd : fd = f2 - f1) (efm : fm = (1 - y) * f1 + y * f2)
    (esAA : sAA = (1 - y) ^ 2 + y * (1 - y) * al) (esAB : sAB = y * (1 - y) * (1 - al))
    (esBB : sBB = y ^ 2 + y * (1 - y) * al) :
    sAA * f1 ^ 2 + 2 * sAB * f1 * f2 + sBB * f2 ^ 2 = fm ^ 2 + y * (1 - y) * fd ^ 2 * al := by
  subst esBB esAB esAA efm efd
  ring

/-- The size-effect shifts in units of d, weighted by pair probability and by the product of the two amplitudes, sum to 2y(1−y)·fd·[fm(1+al) + (1−2y)·fd·al]. -/
theorem amplitude_weighted_size_effect_shift (y al f1 f2 fd fm sAA sAB sBB : ℝ) (hy : 0 < y) (hf1 : 0 < f1) (hf2 : 0 < f2)
    (efd : fd = f2 - f1) (efm : fm = (1 - y) * f1 + y * f2)
    (esAA : sAA = (1 - y) ^ 2 + y * (1 - y) * al) (esAB : sAB = y * (1 - y) * (1 - al))
    (esBB : sBB = y ^ 2 + y * (1 - y) * al) :
    sAA * f1 ^ 2 * ((-2) * y) + 2 * sAB * f1 * f2 * (1 - 2 * y) + sBB * f2 ^ 2 * 2 * (1 - y) = 2 * y * (1 - y) * fd * (fm * (1 + al) + (1 - 2 * y) * fd * al) := by
  subst esBB esAB esAA efm efd
  ring

/-- For two sites without displacements, the mean intensity minus the intensity of the mean amplitudes is y(1−y)·fd²·(1 + al·cos k) per site. -/
theorem two_site_diffuse_intensity (y al f1 f2 k fd fm sAA sAB sBB : ℝ) (hy : 0 < y) (hf1 : 0 < f1) (hf2 : 0 < f2)
    (hk : 0 < k) (efd : fd = f2 - f1) (efm : fm = (1 - y) * f1 + y * f2)
    (esAA : sAA = (1 - y) ^ 2 + y * (1 - y) * al) (esAB : sAB = y * (1 - y) * (1 - al))
    (esBB : sBB = y ^ 2 + y * (1 - y) * al) :
    (sAA * f1 ^ 2 * (2 + 2 * cos k) + 2 * sAB * (f1 ^ 2 + f2 ^ 2 + 2 * f1 * f2 * cos k) + sBB * f2 ^ 2 * (2 + 2 * cos k) - fm ^ 2 * (2 + 2 * cos k)) / 2 = y * (1 - y) * fd ^ 2 * (1 + al * cos k) := by
  subst esBB esAB esAA efm efd
  ring

/-- Without chemical order or size effect, the difference PDF profile around R is (1−r)^(−3/2)·exp(−x²/(2(1−r))) − exp(−x²/2). For x > 0, its derivative with respect to the displacement correlation r at r = 0 is ½(3−x²)·exp(−x²/2). -/
theorem difference_pdf_derivative_at_zero_displacement_correlation (x : ℝ) (hx : 0 < x) (hne : (√(1 - 0)) ^ 3 ≠ 0) :
    deriv (fun r ↦ 1 / (√(1 - r)) ^ 3 * exp ((-x ^ 2) / (2 * (1 - r))) - exp ((-x ^ 2) / 2)) 0 = (3 - x ^ 2) / 2 * exp ((-x ^ 2) / 2) := by
  have hder : HasDerivAt (fun r ↦ 1 / (√(1 - r)) ^ 3 * exp ((-x ^ 2) / (2 * (1 - r))) - exp ((-x ^ 2) / 2)) _ 0 :=
    (((hasDerivAt_const _ 1).fun_div ((((hasDerivAt_id' _).const_sub 1).sqrt (by positivity)).fun_pow 3) (by positivity)).fun_mul ((hasDerivAt_const _ (-x ^ 2)).fun_div (((hasDerivAt_id' _).const_sub 1).const_mul 2) (by positivity)).exp).sub_const (exp ((-x ^ 2) / 2))
  rw [hder.deriv]
  ring

end PairCorrelationsInTheDifferencePdf
